import Mathlib

/-!
# Thermal donors and charge balance in boron-doped silicon

Oxygen clusters in silicon act as thermal donors, nearly all doubly ionised, in equilibrium with dissolved oxygen at a fixed temperature. The crystal is uniform and neutral, and its carriers are non-degenerate.

The concentrations are n for electrons, p for holes, N for donors and A for ionised boron acceptors; s is the intrinsic carrier concentration. Mass action gives p = s²/n and N = Q/n², where Q is fixed by temperature and dissolved oxygen. N0 is the equilibrium donor concentration at n = s.

The free energy density divided by kT is, up to a constant, φ = n(ln(n/s) − 1) + p(ln(p/s) − 1) + N(ln(N/N0) − 1). Neutrality enters through the multiplier u in L = φ − u(n − p − 2N + A). At equilibrium, u is the height of the Fermi level above the intrinsic level, divided by kT. Inserting n = s·eᵘ, p = s·e⁻ᵘ and N = N0·e⁻²ᵘ into L gives −Ψ, with Ψ(u) = s·eᵘ + s·e⁻ᵘ + N0·e⁻²ᵘ + A·u.
-/

open Real

namespace ThermalDonorsAndChargeBalanceIn

/-- The negative minus the positive charge concentration, n + A − s²/n − 2Q/n², becomes the cubic n³ + A·n² − s²·n − 2Q when multiplied by n². -/
theorem sq_mul_charge_difference_eq_cubic (A s Q n : ℝ) (hA : 0 < A) (hs : 0 < s) (hQ : 0 < Q) (hn : 0 < n) :
    n ^ 2 * (n + A - s ^ 2 / n - 2 * Q / n ^ 2) = n ^ 3 + A * n ^ 2 - s ^ 2 * n - 2 * Q := by
  field_simp

/-- The derivative of L with respect to the electron concentration n, with p, N and u held fixed, is ln(n/s) − u. -/
theorem deriv_lagrangian_wrt_electron_concentration (N A s n p N0 u : ℝ) (hN : 0 < N) (hA : 0 < A) (hs : 0 < s) (hn : 0 < n) (hp : 0 < p)
    (hN0 : 0 < N0) :
    deriv (fun n ↦ n * (log (n / s) - 1) + p * (log (p / s) - 1) + N * (log (N / N0) - 1) - u * (n - p - 2 * N + A)) n = log (n / s) - u := by
  have hder : HasDerivAt (fun n ↦ n * (log (n / s) - 1) + p * (log (p / s) - 1) + N * (log (N / N0) - 1) - u * (n - p - 2 * N + A)) _ n :=
    ((((hasDerivAt_id' _).fun_mul ((((hasDerivAt_id' _).div_const s).log (by positivity)).sub_const 1)).add_const (p * (log (p / s) - 1))).add_const (N * (log (N / N0) - 1))).fun_sub (((((hasDerivAt_id' _).sub_const p).sub_const (2 * N)).add_const A).const_mul u)
  rw [hder.deriv]
  field_simp
  ring

/-- The derivative of L with respect to the hole concentration p, with n, N and u held fixed, is ln(p/s) + u. -/
theorem deriv_lagrangian_wrt_hole_concentration (N A s n p N0 u : ℝ) (hN : 0 < N) (hA : 0 < A) (hs : 0 < s) (hn : 0 < n) (hp : 0 < p)
    (hN0 : 0 < N0) :
    deriv (fun p ↦ n * (log (n / s) - 1) + p * (log (p / s) - 1) + N * (log (N / N0) - 1) - u * (n - p - 2 * N + A)) p = log (p / s) + u := by
  have hder : HasDerivAt (fun p ↦ n * (log (n / s) - 1) + p * (log (p / s) - 1) + N * (log (N / N0) - 1) - u * (n - p - 2 * N + A)) _ p :=
    ((((hasDerivAt_id' _).fun_mul ((((hasDerivAt_id' _).div_const s).log (by positivity)).sub_const 1)).const_add (n * (log (n / s) - 1))).add_const (N * (log (N / N0) - 1))).fun_sub (((((hasDerivAt_id' _).const_sub n).sub_const (2 * N)).add_const A).const_mul u)
  rw [hder.deriv]
  field_simp
  ring

/-- The derivative of Ψ with respect to u is s·eᵘ − s·e⁻ᵘ − 2·N0·e⁻²ᵘ + A. This is the charge difference n − p − 2N + A with the concentrations written as functions of u. -/
theorem deriv_psi_eq_charge_difference (A s N0 u : ℝ) (hA : 0 < A) (hs : 0 < s) (hN0 : 0 < N0) :
    deriv (fun u ↦ s * exp u + s * exp (-u) + N0 * exp ((-2) * u) + A * u) u = s * exp u - s * exp (-u) - 2 * N0 * exp ((-2) * u) + A := by
  have hder : HasDerivAt (fun u ↦ s * exp u + s * exp (-u) + N0 * exp ((-2) * u) + A * u) _ u :=
    ((((hasDerivAt_id' _).exp.const_mul s).fun_add ((hasDerivAt_id' _).fun_neg.exp.const_mul s)).fun_add (((hasDerivAt_id' _).const_mul (-2)).exp.const_mul N0)).fun_add ((hasDerivAt_id' _).const_mul A)
  rw [hder.deriv]
  ring

end ThermalDonorsAndChargeBalanceIn
